import Mathlib

/-!
# Overpotential along a plated via: penetration length and floor conditions

A cylindrical via of radius Rs and depth Ls holds an electrolyte of conductivity ks. Its wall carries a thin metal seed of resistivity rhos and thickness ts. Both conductors are fed at the mouth, z = 0, with z measuring depth. Currents are steady, the bath is uniform, and the potentials depend on z alone. Kinetics are linear: the plating current density is η/Rps, with η the overpotential and Rps the polarization resistance (resistance times area).

Current descending through the electrolyte returns through the seed, so their resistances add. The overpotential obeys ls²·η″ = η, with primes denoting z-derivatives and the penetration length ls given by ls² = Rps/(rhos/ts + 2/(ks·Rs)). An inactive floor requires η′(Ls) = 0. A floor that plates with the same Rps at the single overpotential η(Ls) requires −η′(Ls) = Rs·η(Ls)/(2·ls²).
-/

open Real

namespace OverpotentialAlongAPlatedViaPenetration

/-- Per unit depth, the wall conductance 2π·Rs/Rps times the sum of the electrolyte resistance 1/(ks·π·Rs²) and the seed resistance rhos/(2π·Rs·ts) equals (rhos/ts + 2/(ks·Rs))/Rps, the inverse square of the penetration length. -/
theorem wall_conductance_mul_series_resistance (Rs ks ts rhos Rps : ℝ) (hRs : 0 < Rs) (hks : 0 < ks) (hts : 0 < ts) (hrhos : 0 < rhos)
    (hRps : 0 < Rps) :
    2 * π * Rs / Rps * (1 / (ks * π * Rs ^ 2) + rhos / (2 * π * Rs * ts)) = (rhos / ts + 2 / (ks * Rs)) / Rps := by
  field_simp
  ring

/-- The relative overpotential profile cosh((Ls − z)/ls)/cosh(Ls/ls) has zero derivative with respect to z at the floor z = Ls, as an inactive floor requires. -/
theorem inactive_floor_profile_has_zero_slope_at_floor (Ls ls : ℝ) (hLs : 0 < Ls) (hls : 0 < ls) :
    deriv (fun z ↦ cosh ((Ls - z) / ls) / cosh (Ls / ls)) Ls = 0 := by
  have hder : HasDerivAt (fun z ↦ cosh ((Ls - z) / ls) / cosh (Ls / ls)) _ Ls :=
    (((hasDerivAt_id' _).const_sub Ls).div_const ls).cosh.div_const (cosh (Ls / ls))
  rw [hder.deriv]
  norm_num

/-- For the overpotential profile cosh((Ls − z)/ls) + (Rs/(2·ls))·sinh((Ls − z)/ls), scaled to 1 at the floor, minus the derivative with respect to z at z = Ls equals Rs/(2·ls²), as a plating floor requires. -/
theorem plating_floor_profile_slope_at_floor (Ls ls Rs : ℝ) (hLs : 0 < Ls) (hls : 0 < ls) (hRs : 0 < Rs) :
    -deriv (fun z ↦ cosh ((Ls - z) / ls) + Rs / (2 * ls) * sinh ((Ls - z) / ls)) Ls = Rs / (2 * ls ^ 2) := by
  have hder : HasDerivAt (fun z ↦ cosh ((Ls - z) / ls) + Rs / (2 * ls) * sinh ((Ls - z) / ls)) _ Ls :=
    (((hasDerivAt_id' _).const_sub Ls).div_const ls).cosh.fun_add ((((hasDerivAt_id' _).const_sub Ls).div_const ls).sinh.const_mul (Rs / (2 * ls)))
  rw [hder.deriv]
  simp
  ring

end OverpotentialAlongAPlatedViaPenetration
